import Mathlib

/-!
# Self-annealing of a plated copper film: capture volume and thin-film kinetics

A copper film of thickness H recrystallizes at fixed temperature. Grains grow at constant speed vv from randomly placed point nuclei, nn per unit volume, all present at time tt = 0. A point at fractional height u is recrystallized once a nucleus lies within the distance r = vv·tt. Its capture volume, the part of the film within that distance, is V = π(r²(aa+bb) − (aa³+bb³)/3), where aa = min(uH, r) and bb = min((1−u)H, r) are the extents of this volume below and above the point. For r ≥ H, V = πHr² − πH³q(u), a cylinder minus a rim deficit with factor q(u) = (u³+(1−u)³)/3. The recrystallized fraction is one minus the thickness average of exp(−nn·V). In thin films, where π·nn·H³ is small, it is approximately X₀ = 1 − exp(−π·nn·H·vv²·tt²). Both log and ln denote the natural logarithm.
-/

open Real

namespace SelfAnnealingOfAPlatedCopper

/-- At fractional height u > 0, the rim deficit factor q(u) = (u³ + (1 − u)³)/3 equals 1/12 plus the square of the fractional distance from the film's mid-plane. -/
theorem rim_deficit_factor_about_midplane (u : ℝ) (hu : 0 < u) :
    (u ^ 3 + (1 - u) ^ 3) / 3 = 1 / 12 + (u - 1 / 2) ^ 2 := by
  ring

/-- For u > 0, the quadratic form of the rim deficit factor, 1/3 − u + u², equals 1/12 + (u − 1/2)². -/
theorem rim_deficit_quadratic_completed_square (u : ℝ) (hu : 0 < u) :
    1 / 3 - u + u ^ 2 = 1 / 12 + (u - 1 / 2) ^ 2 := by
  ring

/-- For positive H, nn, vv and tt, the time tt multiplied by the time derivative of ln(π·nn·H·vv²·tt²) equals 2. This is the slope of ln[−ln(1 − X₀)] against ln tt for the thin-film fraction X₀. -/
theorem thin_film_avrami_slope_eq_two (H nn vv tt : ℝ) (hH : 0 < H) (hnn : 0 < nn) (hvv : 0 < vv) (htt : 0 < tt) :
    tt * deriv (fun tt ↦ log (π * nn * H * vv ^ 2 * tt ^ 2)) tt = 2 := by
  have hder : HasDerivAt (fun tt ↦ log (π * nn * H * vv ^ 2 * tt ^ 2)) _ tt :=
    (((hasDerivAt_id' _).fun_pow 2).const_mul (π * nn * H * vv ^ 2)).log (by positivity)
  rw [hder.deriv]
  field_simp
  ring

/-- For positive r, aa and bb, the derivative of the capture volume with respect to its extent aa below the point, at fixed r and bb, is π(r² − aa²). -/
theorem capture_volume_deriv_wrt_lower_extent (r aa bb : ℝ) (hr : 0 < r) (haa : 0 < aa) (hbb : 0 < bb) :
    deriv (fun aa ↦ π * (r ^ 2 * (aa + bb) - (aa ^ 3 + bb ^ 3) / 3)) aa = π * (r ^ 2 - aa ^ 2) := by
  have hder : HasDerivAt (fun aa ↦ π * (r ^ 2 * (aa + bb) - (aa ^ 3 + bb ^ 3) / 3)) _ aa :=
    ((((hasDerivAt_id' _).add_const bb).const_mul (r ^ 2)).fun_sub ((((hasDerivAt_id' _).fun_pow 3).add_const (bb ^ 3)).div_const 3)).const_mul π
  rw [hder.deriv]
  ring

end SelfAnnealingOfAPlatedCopper
